import Mathlib

/-!
# Incomplete Mg ionisation and the suppression of nitrogen vacancies by hydrogen

A Mg-doped nitride in equilibrium with hydrogen gas contains dilute holes (density p), H⁺ and triply charged nitrogen vacancies (density V = Ap³). Neutrality reads bb·p + 3Ap³ = N_A/(1+p/Q), where N_A is the Mg density, p/Q the ratio of neutral to ionised Mg, and bb = 1+[H⁺]/p.

For complete ionisation (right side N_A), the hole density is p₀ and the compensation is c = 3Ap₀³/N_A; cc is c without hydrogen. With ep = p₀/Q, incomplete ionisation shifts ln V by −3·ep/(1+2c) to first order.

The suppression factor S is V with hydrogen divided by V without, at equal A, N_A and Q; s is the same ratio for p₀. Hydrogen multiplies ep by s and c by s³, and neutrality gives bb·s·(1−cc) = 1−s³·cc. In the first theorem ep refers to the hydrogen-free layer, in the last to either layer.
-/

open Real

namespace IncompleteMgIonisationAndTheSuppression

/-- For positive ep, cc and s, the first-order correction to ln S, the shift of ln V with hydrogen minus the shift without, factorises as 3·ep·(1−s)·[1−2·cc·s·(1+s)] / [(1+2·cc)(1+2s³·cc)]. -/
theorem first_order_suppression_correction_factorises (ep cc s : ℝ) (hep : 0 < ep) (hcc : 0 < cc) (hs : 0 < s) :
    3 * (ep / (1 + 2 * cc) - s * ep / (1 + 2 * s ^ 3 * cc)) = 3 * ep * (1 - s) * (1 - 2 * cc * s * (1 + s)) / ((1 + 2 * cc) * (1 + 2 * s ^ 3 * cc)) := by
  field_simp
  ring

/-- Insert cc = 1/(2s(1+s)), where the factor 1−2·cc·s·(1+s) of the first-order correction vanishes, into the neutrality relation bb·s·(1−cc) = 1−s³·cc. For positive bb and s, its left side minus its right side, multiplied by 2(1+s), equals (2·bb+1)s² + 2(bb−1)s − (bb+2). -/
theorem neutrality_relation_at_zero_of_correction_gives_quadratic (bb s : ℝ) (hbb : 0 < bb) (hs : 0 < s) :
    2 * (1 + s) * (bb * s * (1 - 1 / (2 * s * (1 + s))) - (1 - s ^ 3 * (1 / (2 * s * (1 + s))))) = (2 * bb + 1) * s ^ 2 + 2 * (bb - 1) * s - (bb + 2) := by
  field_simp
  ring

/-- For positive ep, the value x = 2/(1+√(1+4·ep)) satisfies x(1+ep·x) = 1, the neutrality condition for the hole density ratio x = p/p₀ when the vacancy charge is negligible. -/
theorem hole_ratio_solves_weak_compensation_neutrality (ep : ℝ) (hep : 0 < ep) :
    2 / (1 + √(1 + 4 * ep)) * (1 + ep * (2 / (1 + √(1 + 4 * ep)))) = 1 := by
  grind

end IncompleteMgIonisationAndTheSuppression
